import Mathlib

/-!
# Many-body counterpoise corrections for three fragments

Three fragments A, B and C keep their cluster geometry and electron numbers. A ghost is a fragment present only through its basis functions. The prefixes m, d and t mark energies of monomers, dimers and the trimer. Capital letters name the real fragments, lowercase letters the ghosts: mAb is the energy of A with ghost B, dABc that of AB with ghost C.

ghost1 sums the changes in monomer energy due to single ghosts; ghost2 sums the further changes due to two ghosts, beyond the single-ghost ones. own2 and own3 are the cluster energy expanded to two and three bodies, each subsystem in its own basis. Subtracting the ghost terms gives mbcp2 = own2 − ghost1 and mbcp3 = own3 − ghost1 − ghost2. vmfc2 and vmfc3 are the Valiron–Mayer (VMFC) energies to two and three bodies, with every term of an increment in that increment's full basis.
-/

open Real

namespace ManyBodyCounterpoiseCorrectionsForThree

/-- For three fragments, the two-body energy corrected by single-ghost terms equals the two-body Valiron–Mayer energy. -/
theorem mbcp2_eq_vmfc2 (mA mB mC mAb mAc mBa mBc mCa mCb dAB dAC dBC ghost1 own2 mbcp2 vmfc2 : ℝ)
    (eghost1 : ghost1 = mAb - mA + (mAc - mA) + (mBa - mB) + (mBc - mB) + (mCa - mC) + (mCb - mC))
    (eown2 : own2 = mA + mB + mC + (dAB - mA - mB) + (dAC - mA - mC) + (dBC - mB - mC))
    (embcp2 : mbcp2 = own2 - ghost1)
    (evmfc2 : vmfc2 = mA + mB + mC + (dAB - mAb - mBa) + (dAC - mAc - mCa) + (dBC - mBc - mCb)) :
    mbcp2 = vmfc2 := by
  subst evmfc2 embcp2 eown2 eghost1
  ring

/-- The three-body energy mbcp3 equals the trimer energy plus, for each monomer, its energy in its own basis minus its energy in the full trimer basis. This is the site-site counterpoise-corrected energy of the trimer. -/
theorem mbcp3_eq_site_site_counterpoise (mA mB mC mAb mAc mBa mBc mCa mCb mAbc mBac mCab dAB dAC dBC tABC ghost1 ghost2 own2 own3 mbcp3 : ℝ)
    (eghost1 : ghost1 = mAb - mA + (mAc - mA) + (mBa - mB) + (mBc - mB) + (mCa - mC) + (mCb - mC))
    (eghost2 : ghost2 = mAbc - mAb - mAc + mA + (mBac - mBa - mBc + mB) + (mCab - mCa - mCb + mC))
    (eown2 : own2 = mA + mB + mC + (dAB - mA - mB) + (dAC - mA - mC) + (dBC - mB - mC))
    (eown3 : own3 = own2 + tABC - dAB - dAC - dBC + mA + mB + mC)
    (embcp3 : mbcp3 = own3 - ghost1 - ghost2) :
    mbcp3 = tABC + mA + mB + mC - mAbc - mBac - mCab := by
  subst embcp3 eown3 eown2 eghost2 eghost1
  ring

/-- The three-body Valiron–Mayer energy minus mbcp3 is a sum over the three pairs. Each pair contributes its counterpoise-corrected interaction energy in the pair basis minus the same quantity in the trimer basis. -/
theorem vmfc3_sub_mbcp3_eq_sum_pair_interaction_changes (mA mB mC mAb mAc mBa mBc mCa mCb mAbc mBac mCab dAB dAC dBC dABc dACb dBCa tABC ghost1 ghost2 own2 own3 mbcp3 vmfc2 vmfc3 : ℝ)
    (eghost1 : ghost1 = mAb - mA + (mAc - mA) + (mBa - mB) + (mBc - mB) + (mCa - mC) + (mCb - mC))
    (eghost2 : ghost2 = mAbc - mAb - mAc + mA + (mBac - mBa - mBc + mB) + (mCab - mCa - mCb + mC))
    (eown2 : own2 = mA + mB + mC + (dAB - mA - mB) + (dAC - mA - mC) + (dBC - mB - mC))
    (eown3 : own3 = own2 + tABC - dAB - dAC - dBC + mA + mB + mC)
    (embcp3 : mbcp3 = own3 - ghost1 - ghost2)
    (evmfc2 : vmfc2 = mA + mB + mC + (dAB - mAb - mBa) + (dAC - mAc - mCa) + (dBC - mBc - mCb))
    (evmfc3 : vmfc3 = vmfc2 + tABC - dABc - dACb - dBCa + mAbc + mBac + mCab) :
    vmfc3 - mbcp3 = dAB - mAb - mBa - (dABc - mAbc - mBac) + (dAC - mAc - mCa) - (dACb - mAbc - mCab) + (dBC - mBc - mCb) - (dBCa - mBac - mCab) := by
  subst evmfc3 evmfc2 embcp3 eown3 eown2 eghost2 eghost1
  ring

end ManyBodyCounterpoiseCorrectionsForThree
